import Mathlib

/-!
# Elastic energy, density change and vacancy energy in the embedded-atom model

For a cubic crystal at zero stress, t11 and t12 are the elastic constants C₁₁ and C₁₂; e1, e2, e3 are the normal Lagrangian strains along the cube edges, and tr3 is their sum.

In the embedded-atom model an atom has energy ½Σφ(r) + F(ρ), with density ρ = Σf(r), summed over neighbours at distances r. The square-root model takes a face-centred cubic lattice where only the 12 nearest neighbours, at distance d, interact, with φ(d) = An, f(r) = exp[−2·qq·(r/d − 1)] and F(ρ) = −Wn·√(ρ/12). The undeformed density is ρ₀ = 12 and the cohesive energy is Wn − 6·An. A Lagrangian strain η₁₁ = x changes eight neighbour distances to d√(1 + x) and leaves four unchanged. Nn counts the sites of a large periodic cell from which one atom is removed without relaxation.
-/

open Real

namespace ElasticEnergyDensityChangeAndVacancy

/-- The quadratic elastic energy density of a cubic crystal under normal strains equals ½K·tr3² plus C_s times the sum of the squared traceless strains. Here K = (C₁₁ + 2C₁₂)/3 is the bulk modulus and C_s = (C₁₁ − C₁₂)/2 is a shear modulus. -/
theorem cubic_normal_strain_energy_splits_into_bulk_and_shear (t11 t12 e1 e2 e3 tr3 : ℝ) (ht11 : 0 < t11) (ht12 : 0 < t12) (etr3 : tr3 = e1 + e2 + e3) :
    t11 * (e1 ^ 2 + e2 ^ 2 + e3 ^ 2) / 2 + t12 * (e1 * e2 + e2 * e3 + e1 * e3) = (t11 + 2 * t12) / 3 * tr3 ^ 2 / 2 + (t11 - t12) / 2 * ((e1 - tr3 / 3) ^ 2 + (e2 - tr3 / 3) ^ 2 + (e3 - tr3 / 3) ^ 2) := by
  subst etr3
  ring

/-- The density summed over the 12 nearest neighbours has derivative −2·qq·ρ₀/3 with respect to the strain x = η₁₁ at zero strain, where ρ₀ = 12. -/
theorem fcc_density_derivative_under_uniaxial_strain (qq : ℝ) (hqq : 0 < qq) :
    deriv (fun x ↦ 2 * exp ((-2) * qq * (√(1 + x + 0 + 0) - 1)) + 2 * exp ((-2) * qq * (√(1 + x + 0 - 0) - 1)) + 4 * exp ((-2) * qq * (√(1 + x) - 1)) + 4 * exp ((-2) * qq * (√(1 + 0) - 1))) 0 = (-2) * qq * 12 / 3 := by
  have hder : HasDerivAt (fun x ↦ 2 * exp ((-2) * qq * (√(1 + x + 0 + 0) - 1)) + 2 * exp ((-2) * qq * (√(1 + x + 0 - 0) - 1)) + 4 * exp ((-2) * qq * (√(1 + x) - 1)) + 4 * exp ((-2) * qq * (√(1 + 0) - 1))) _ 0 :=
    ((((((((((hasDerivAt_id' _).const_add 1).add_const 0).add_const 0).sqrt (by positivity)).sub_const 1).const_mul ((-2) * qq)).exp.const_mul 2).fun_add ((((((((hasDerivAt_id' _).const_add 1).add_const 0).sub_const 0).sqrt (by positivity)).sub_const 1).const_mul ((-2) * qq)).exp.const_mul 2)).fun_add ((((((hasDerivAt_id' _).const_add 1).sqrt (by positivity)).sub_const 1).const_mul ((-2) * qq)).exp.const_mul 4)).add_const (4 * exp ((-2) * qq * (√(1 + 0) - 1)))
  rw [hder.deriv]
  simp
  ring

/-- The energy of the 12 atoms next to a vacancy and the Nn − 13 unaffected atoms, minus that of Nn − 1 atoms of the perfect crystal, equals E_c − Wn + 12·Wn·(1 − √(11/12)). Here E_c = Wn − 6·An is the cohesive energy. -/
theorem unrelaxed_vacancy_energy_in_square_root_model (Wn An Nn : ℝ) (hWn : 0 < Wn) (hAn : 0 < An) (hNn : 0 < Nn) :
    12 * (11 * An / 2 - Wn * √(11 / 12)) + (Nn - 13) * (6 * An - Wn) - (Nn - 1) * (6 * An - Wn) = Wn - 6 * An - Wn + 12 * Wn * (1 - √(11 / 12)) := by
  ring

end ElasticEnergyDensityChangeAndVacancy
